import Mathlib

/-!
# Entropy from adiabatic accessibility: reference mixtures

Two equilibrium states X₀ and X₁ of a system serve as references: X₁ is adiabatically accessible from X₀, but not the reverse. Entropy is scaled to be 0 at X₀ and 1 at X₁. One unit of a state with entropy s, together with amounts a of X₀ and b of X₁, is taken to be adiabatically equivalent to a reference mixture of 1 − s + a units of X₀ and s + b units of X₁.

For two states side by side, t1 and t2 are their amounts and s1 and s2 their entropies per unit amount. For a single state, sg is its entropy. A second function on the states, whose amount-weighted sums order them by accessibility just as entropy does, has the values v0 at X₀ and v1 at X₁.
-/

open Real

namespace EntropyFromAdiabaticAccessibilityReferenceMixtures

/-- The amounts of X₀ in the reference mixtures for two states, scaled by t1 and t2, add up to the total amount times 1 + a, minus the summed entropy t1·s1 + t2·s2. -/
theorem combined_mixture_amount_of_lower_reference (t1 t2 s1 s2 a : ℝ) (ht1 : 0 < t1) (ht2 : 0 < t2) (hs1 : 0 < s1) (hs2 : 0 < s2)
    (ha : 0 < a) :
    t1 * (1 - s1 + a) + t2 * (1 - s2 + a) = (t1 + t2) * (1 + a) - (t1 * s1 + t2 * s2) := by
  ring

/-- The second function summed over the reference mixture, less the contributions of the added amounts a of X₀ and b of X₁, equals v0 + sg·(v1 − v0), an affine expression in the entropy sg. -/
theorem reference_mixture_value_affine_in_entropy (a b sg v0 v1 : ℝ) (ha : 0 < a) (hb : 0 < b) (hsg : 0 < sg) (hv0 : 0 < v0) (hv1 : 0 < v1) :
    (1 - sg + a) * v0 + (sg + b) * v1 - a * v0 - b * v1 = v0 + sg * (v1 - v0) := by
  ring

end EntropyFromAdiabaticAccessibilityReferenceMixtures
